import Mathlib

/-!
# Misfit stress and plastic strain in a copper via in silicon

An infinitely long circular copper via is bonded to unbounded elastic silicon. Both are isotropic, strains are small and the temperature is uniform. The via carries a uniform axial plastic strain p and the in-plane plastic strain −p/2 in each direction. Strains are measured from freely expanding silicon, tension is positive, and the total axial strain is zero.

ep is the thermal misfit strain, (α_Cu − α_Si)(T − T₀), with T₀ the stress-free temperature. nu is the Poisson ratio of the via, and mr is the shear modulus of silicon divided by that of the via. Asol is the total in-plane strain of the via, that is, radial displacement divided by radius. sfun is the axial minus the radial stress in the via, divided by the via's shear modulus. Gs stands for 1 + mr(1 − 2nu), and ks is the coefficient of p in the sum ep + ks·p, to which sfun is proportional.
-/

open Real

namespace MisfitStressAndPlasticStrainIn

/-- With the in-plane strain Asol given, the axial minus the radial stress in the via, divided by its shear modulus, equals −2(1 + nu)/Gs times (ep + ks·p). -/
theorem stress_difference_from_misfit_and_plastic_strain (ep p mr nu Gs ks Asol sfun : ℝ) (hmr : 0 < mr) (hnu : 0 < nu) (hne : 2 * Gs ≠ 0)
    (hne1 : Gs ≠ 0) (eGs : Gs = 1 + mr * (1 - 2 * nu))
    (eks : ks = (3 * Gs - 1 + 2 * nu) / (2 * (1 + nu)))
    (eAsol : Asol = (2 * (1 + nu) * ep - (1 - 2 * nu) * p) / (2 * Gs))
    (esfun : sfun = 2 * ((-ep) - p - (Asol - ep + p / 2))) :
    sfun = (-2) * (1 + nu) / Gs * (ep + ks * p) := by
  subst esfun eAsol eks eGs
  grind

/-- When via and silicon have the same shear modulus (mr = 1), the coefficient ks of the plastic strain equals (5 − 4nu)/(2(1 + nu)). -/
theorem plastic_strain_coefficient_for_equal_shear_moduli (nu : ℝ) (hnu : 0 < nu) :
    (3 * (1 + 1 * (1 - 2 * nu)) - 1 + 2 * nu) / (2 * (1 + nu)) = (5 - 4 * nu) / (2 * (1 + nu)) := by
  ring

end MisfitStressAndPlasticStrainIn
